import Mathlib

/-!
# Field gradient of a proton and the energy of a quadrupole

Atomic units are used, with 4πε₀ = 1. The nucleus of a hydrogen atom lies at the origin, and a proton, treated as a fixed point charge, lies on the z axis at −r, where r > 0 is its distance from the nucleus. At position z on the axis near the nucleus, the proton's field along the axis is 1/(r + z)².

The second theorem concerns a unit positive charge at the point (x, y, z) in a field whose only contribution considered is a constant axial gradient. Here g is the derivative of the field component F_z with respect to z, and the corresponding derivatives for x and y are each −g/2. The theorem takes g and the three coordinates as positive. The charge's quadrupole component about the origin is Θ_zz = (3z² − (x² + y² + z²))/2.
-/

open Real

namespace FieldGradientOfAProtonAnd

/-- The derivative with respect to z of the proton's axial field 1/(r + z)², taken at the nucleus, is −2/r³. -/
theorem proton_field_gradient_at_nucleus (r : ℝ) (hr : 0 < r) (hne : (r + 0) ^ 2 ≠ 0) :
    deriv (fun z ↦ 1 / (r + z) ^ 2) 0 = (-2) / r ^ 3 := by
  have hder : HasDerivAt (fun z ↦ 1 / (r + z) ^ 2) _ 0 :=
    (hasDerivAt_const _ 1).fun_div (((hasDerivAt_id' _).const_add r).fun_pow 2) (by positivity)
  rw [hder.deriv]
  field_simp
  ring

/-- The energy of a unit charge in the axial field gradient, −(g/2)(z² − (x² + y²)/2), equals −½ g Θ_zz. -/
theorem gradient_energy_eq_neg_half_gradient_mul_quadrupole (g x y z : ℝ) (hg : 0 < g) (hx : 0 < x) (hy : 0 < y) (hz : 0 < z) :
    (-(g / 2)) * (z ^ 2 - (x ^ 2 + y ^ 2) / 2) = (-(1 / 2)) * g * (3 * z ^ 2 - (x ^ 2 + y ^ 2 + z ^ 2)) / 2 := by
  ring

end FieldGradientOfAProtonAnd
